import Mathlib

/-!
# Ligand utilisation in the removal of a divalent metal oxide

A gaseous ligand HL removes a pure solid oxide by MO(s) + 2 HL(g) ⇌ ML₂(g) + H₂O(g). The system is closed and isothermal, the gas is ideal and initially free of products, and some oxide remains at equilibrium. The utilisation is the fraction of supplied ligand bound in ML₂.

In the theorems, k is the equilibrium constant of this reaction, s is √k, and ue is the equilibrium utilisation when the oxide is the only condensed phase. The formula ue = 2√k/(1 + 2√k) is taken as a hypothesis.

For undiluted HL at pressure P, the complex ML₂, with saturation pressure p_sat, condenses once P/p_sat exceeds 2 + 1/s. Beyond this limit the utilisation is 1 − B^(−1/2), where B = 1 + 4s²(P/p_sat − 1). These two condensation results are background and are not proved here.
-/

open Real

namespace LigandUtilisationInTheRemovalOf

/-- If k > 0 and the equilibrium utilisation is ue = 2√k/(1 + 2√k), with ue ≠ 1, then the equilibrium constant is k = ue²/(4(1 − ue)²). -/
theorem equilibrium_constant_from_utilisation (k ue : ℝ) (hk : 0 < k) (hne : 4 * (1 - ue) ^ 2 ≠ 0) (eue : ue = 2 * √k / (1 + 2 * √k)) :
    ue ^ 2 / (4 * (1 - ue) ^ 2) = k := by
  subst eue
  field_simp
  rw [Real.sq_sqrt (by positivity)]
  ring

/-- For k > 0, the equilibrium utilisation ue = 2√k/(1 + 2√k) satisfies k · d(ue)/dk = ue(1 − ue)/2. The left side is the derivative of ue with respect to ln k. -/
theorem utilisation_log_derivative_in_equilibrium_constant (k ue : ℝ) (hk : 0 < k) (eue : ue = 2 * √k / (1 + 2 * √k)) :
    k * deriv (fun k ↦ 2 * √k / (1 + 2 * √k)) k = ue * (1 - ue) / 2 := by
  subst eue
  have hder : HasDerivAt (fun k ↦ 2 * √k / (1 + 2 * √k)) _ k :=
    (((hasDerivAt_id' _).sqrt (by positivity)).const_mul 2).fun_div ((((hasDerivAt_id' _).sqrt (by positivity)).const_mul 2).const_add 1) (by positivity)
  rw [hder.deriv]
  grind

/-- For s > 0, the expression B = 1 + 4s²(P/p_sat − 1) equals (1 + 2s)² at the condensation limit P/p_sat = 2 + 1/s. -/
theorem utilisation_bracket_at_condensation_limit (s : ℝ) (hs : 0 < s) :
    1 + 4 * s ^ 2 * (2 + 1 / s - 1) = (1 + 2 * s) ^ 2 := by
  field_simp
  ring

end LigandUtilisationInTheRemovalOf
